import Mathlib

/-!
# Steady coverage of polyethyleneimine buried in growing nickel

Polyethyleneimine (PEI) covers a fraction xx of a uniform, growing nickel surface at fixed interfacial concentration and potential. Bare metal grows at velocity va and covered metal at vb < va, so the deposit grows at va(1 − xx) + vb·xx. PEI adsorbs at the rate ka(1 − xx), where ka is the rate constant times the interfacial concentration. Burial is the only loss: qa is the fraction of adsorbed PEI removed per unit deposited thickness. All these constants are positive.

With rr = vb/va and ss = ka/(qa·va), the time derivative of the coverage is qa·va·g(xx), where g(xx) = ss(1 − xx) − xx(1 − xx + rr·xx) is the reduced coverage rate. De = (1 − ss)² + 4·rr·ss. The lower and upper roots of g are xm = (1 + ss − √De)/(2(1 − rr)) and xp = (1 + ss + √De)/(2(1 − rr)).
-/

open Real

namespace SteadyCoverageOfPolyethyleneimineBuriedIn

/-- The adsorption rate minus the burial rate equals qa·va times the quadratic (1 − rr)·xx² − (1 + ss)·xx + ss in the coverage, with rr = vb/va and ss = ka/(qa·va). -/
theorem adsorption_minus_burial_eq_quadratic (xx ka qa va vb : ℝ) (hxx : 0 < xx) (hka : 0 < ka) (hqa : 0 < qa) (hva : 0 < va)
    (hvb : 0 < vb) :
    ka * (1 - xx) - qa * xx * (va * (1 - xx) + vb * xx) = qa * va * ((1 - vb / va) * xx ^ 2 - (1 + ka / (qa * va)) * xx + ka / (qa * va)) := by
  field_simp
  ring

/-- The discriminant (1 + ss)² − 4·ss·(1 − rr) of the reduced coverage rate equals De = (1 − ss)² + 4·rr·ss. -/
theorem coverage_rate_discriminant (rr ss De : ℝ) (hrr : 0 < rr) (hss : 0 < ss) (eDe : De = (1 - ss) ^ 2 + 4 * rr * ss) :
    (1 + ss) ^ 2 - 4 * ss * (1 - rr) = De := by
  subst eDe
  ring

/-- For rr ≠ 1, the two roots xm and xp add up to (1 + ss)/(1 − rr). -/
theorem sum_of_coverage_roots (rr ss De xm xp : ℝ) (hrr : 0 < rr) (hss : 0 < ss) (hne : 2 * (1 - rr) ≠ 0)
    (hne1 : 1 - rr ≠ 0) (eDe : De = (1 - ss) ^ 2 + 4 * rr * ss)
    (exm : xm = (1 + ss - √De) / (2 * (1 - rr))) (exp : xp = (1 + ss + √De) / (2 * (1 - rr))) :
    xm + xp = (1 + ss) / (1 - rr) := by
  subst exp exm eDe
  field_simp
  ring

/-- If covered metal does not grow (rr = 0), the reduced coverage rate factors as (1 − xx)(ss − xx). -/
theorem coverage_rate_factors_when_covered_metal_does_not_grow (xx ss : ℝ) (hxx : 0 < xx) (hss : 0 < ss) :
    ss * (1 - xx) - xx * (1 - xx + 0 * xx) = (1 - xx) * (ss - xx) := by
  ring

/-- The expression for the growth velocity in units of va, evaluated at the upper root xp, equals (1 − ss − √De)/2. -/
theorem growth_velocity_at_upper_root (rr ss De xp : ℝ) (hrr : 0 < rr) (hss : 0 < ss) (hne : 2 * (1 - rr) ≠ 0)
    (eDe : De = (1 - ss) ^ 2 + 4 * rr * ss) (exp : xp = (1 + ss + √De) / (2 * (1 - rr))) :
    1 - xp + rr * xp = (1 - ss - √De) / 2 := by
  subst exp eDe
  grind

/-- The growth velocity in units of va at the lower root xm equals (1 − ss + √De)/2. -/
theorem growth_velocity_at_lower_root (rr ss De xm : ℝ) (hrr : 0 < rr) (hss : 0 < ss) (hne : 2 * (1 - rr) ≠ 0)
    (eDe : De = (1 - ss) ^ 2 + 4 * rr * ss) (exm : xm = (1 + ss - √De) / (2 * (1 - rr))) :
    1 - xm + rr * xm = (1 - ss + √De) / 2 := by
  subst exm eDe
  grind

/-- If covered metal does not grow (rr = 0), the derivative of the reduced coverage rate with respect to coverage is 1 − ss at full coverage. -/
theorem slope_at_full_coverage_when_covered_metal_does_not_grow (ss : ℝ) (hss : 0 < ss) :
    deriv (fun xx ↦ ss * (1 - xx) - xx * (1 - xx + 0 * xx)) 1 = 1 - ss := by
  have hder : HasDerivAt (fun xx ↦ ss * (1 - xx) - xx * (1 - xx + 0 * xx)) _ 1 :=
    (((hasDerivAt_id' _).const_sub 1).const_mul ss).fun_sub ((hasDerivAt_id' _).fun_mul (((hasDerivAt_id' _).const_sub 1).fun_add ((hasDerivAt_id' _).const_mul 0)))
  rw [hder.deriv]
  ring

/-- On a clean surface the reduced coverage rate is g(0) = ss. -/
theorem coverage_rate_on_clean_surface (rr ss : ℝ) (hrr : 0 < rr) (hss : 0 < ss) :
    ss * (1 - 0) - 0 * (1 - 0 + rr * 0) = ss := by
  ring

/-- On a fully covered surface the reduced coverage rate is g(1) = −rr. -/
theorem coverage_rate_on_saturated_surface (rr ss : ℝ) (hrr : 0 < rr) (hss : 0 < ss) :
    ss * (1 - 1) - 1 * (1 - 1 + rr * 1) = -rr := by
  ring

/-- At the lower root xm, the derivative of the reduced coverage rate with respect to coverage is −√De. -/
theorem coverage_rate_slope_at_lower_root (rr ss De xm : ℝ) (hrr : 0 < rr) (hss : 0 < ss) (hne : 2 * (1 - rr) ≠ 0)
    (eDe : De = (1 - ss) ^ 2 + 4 * rr * ss) (exm : xm = (1 + ss - √De) / (2 * (1 - rr))) :
    deriv (fun xx ↦ ss * (1 - xx) - xx * (1 - xx + rr * xx)) xm = -√De := by
  subst exm eDe
  have hder : HasDerivAt (fun xx ↦ ss * (1 - xx) - xx * (1 - xx + rr * xx)) _ ((1 + ss - √((1 - ss) ^ 2 + 4 * rr * ss)) / (2 * (1 - rr))) :=
    (((hasDerivAt_id' _).const_sub 1).const_mul ss).fun_sub ((hasDerivAt_id' _).fun_mul (((hasDerivAt_id' _).const_sub 1).fun_add ((hasDerivAt_id' _).const_mul rr)))
  rw [hder.deriv]
  grind

/-- At the upper root xp, the derivative of the reduced coverage rate with respect to coverage is √De. -/
theorem coverage_rate_slope_at_upper_root (rr ss De xp : ℝ) (hrr : 0 < rr) (hss : 0 < ss) (hne : 2 * (1 - rr) ≠ 0)
    (eDe : De = (1 - ss) ^ 2 + 4 * rr * ss) (exp : xp = (1 + ss + √De) / (2 * (1 - rr))) :
    deriv (fun xx ↦ ss * (1 - xx) - xx * (1 - xx + rr * xx)) xp = √De := by
  subst exp eDe
  have hder : HasDerivAt (fun xx ↦ ss * (1 - xx) - xx * (1 - xx + rr * xx)) _ ((1 + ss + √((1 - ss) ^ 2 + 4 * rr * ss)) / (2 * (1 - rr))) :=
    (((hasDerivAt_id' _).const_sub 1).const_mul ss).fun_sub ((hasDerivAt_id' _).fun_mul (((hasDerivAt_id' _).const_sub 1).fun_add ((hasDerivAt_id' _).const_mul rr)))
  rw [hder.deriv]
  grind

/-- Completing the square in ss writes the discriminant De as (ss − 1 + 2·rr)² + 4·rr·(1 − rr). -/
theorem discriminant_completed_square (rr ss De : ℝ) (hrr : 0 < rr) (hss : 0 < ss) (eDe : De = (1 - ss) ^ 2 + 4 * rr * ss) :
    (ss - 1 + 2 * rr) ^ 2 + 4 * rr * (1 - rr) = De := by
  subst eDe
  ring

end SteadyCoverageOfPolyethyleneimineBuriedIn
